import Mathlib

/-!
# Alloy consumption in nickel germanosilicide formation with germanium segregation

A nickel film reacts with the alloy Si₁₋ₓGeₓ to form a germanosilicide and Si–Ge precipitates, each of uniform composition. The symbols x, u and z are the germanium fractions among the group-IV atoms (Si and Ge) of the alloy, the germanosilicide and the precipitates, respectively; segregation means u < x < z. The premises are that the germanosilicide holds all reacted Ni, with one group-IV atom per Ni atom, that the precipitates contain no Ni, and that every consumed alloy atom ends in one of these two products.

The silicon and germanium balances then give n = (z − u)/(z − x) group-IV atoms consumed per Ni atom. Of the consumed germanium, the share u(z − x)/[x(z − u)] ends in the germanosilicide and the share z(x − u)/[x(z − u)] in the precipitates. The theorems take these expressions as given.
-/

open Real

namespace AlloyConsumptionInNickelGermanosilicideFormation

/-- For positive x, u and z with z ≠ u, the share u(z − x)/[x(z − u)] of the consumed germanium in the germanosilicide and the share z(x − u)/[x(z − u)] in the precipitates add up to 1. -/
theorem germanium_shares_sum_to_one (x u z : ℝ) (hx : 0 < x) (hu : 0 < u) (hz : 0 < z) (hne : x * (z - u) ≠ 0) :
    u * (z - x) / (x * (z - u)) + z * (x - u) / (x * (z - u)) = 1 := by
  grind

/-- For positive x, u and z with z ≠ x, the derivative of the consumption per Ni atom, (z − u)/(z − x), with respect to the germanium fraction z of the precipitates at fixed x and u is −(x − u)/(z − x)². -/
theorem deriv_consumption_wrt_precipitate_germanium_fraction (x u z : ℝ) (hx : 0 < x) (hu : 0 < u) (hz : 0 < z) (hne : z - x ≠ 0)
    (hne1 : (z - x) ^ 2 ≠ 0) :
    deriv (fun z ↦ (z - u) / (z - x)) z = (-(x - u)) / (z - x) ^ 2 := by
  have hder : HasDerivAt (fun z ↦ (z - u) / (z - x)) _ z :=
    ((hasDerivAt_id' _).sub_const u).fun_div ((hasDerivAt_id' _).sub_const x) hne
  rw [hder.deriv]
  ring

end AlloyConsumptionInNickelGermanosilicideFormation
